import Mathlib

/-!
# Shadow moiré: ray crossings, fringe contrast and board warpage

Shadow moiré: straight rays cross a grating of pitch p, scatter off a surface point at abscissa x and gap w below, and recross at u, a separation s away. Bright fringes have s = Np (order times pitch, one variable). With distant source and camera on opposite sides, at angles α and b from the normal, s = kk·w, where kk = tan α + tan b, and u = x + w·tan b. A planar surface has w = w0 + g·x. A point source and pinhole camera have abscissae xs, xc and heights Ls, Lc above the grating, or common height L and spacing D. An extended source spreads the order s/p uniformly over a width eta ≤ 1. A board of curvature k has height k·r²/2 at radius r; a square on it has side bb and centre (x0, y0).
-/

open Real

namespace ShadowMoirRayCrossingsFringeContrast

/-- For a planar surface with gap w0 + g·x, the ratio of ds/dx to du/dx is kk·g/(1 + g·tan b). This is the rate at which the separation of the crossings changes with the picture coordinate u. -/
theorem separation_gradient_in_picture_for_planar_surface (x kk g w0 b : ℝ) (hx : 0 < x) (hkk : 0 < kk) (hg : 0 < g) (hw0 : 0 < w0) (hb : 0 < b)
    (hne : deriv (fun x ↦ x + (w0 + g * x) * tan b) x ≠ 0) (hne1 : 1 + g * tan b ≠ 0) :
    deriv (fun x ↦ kk * (w0 + g * x)) x / deriv (fun x ↦ x + (w0 + g * x) * tan b) x = kk * g / (1 + g * tan b) := by
  have hder1 : HasDerivAt (fun x ↦ kk * (w0 + g * x)) _ x :=
    (((hasDerivAt_id' _).const_mul g).const_add w0).const_mul kk
  have hder2 : HasDerivAt (fun x ↦ x + (w0 + g * x) * tan b) _ x :=
    (hasDerivAt_id' _).fun_add ((((hasDerivAt_id' _).const_mul g).const_add w0).mul_const (tan b))
  rw [hder1.deriv, hder2.deriv]
  ring

/-- With a point source at xs and a pinhole camera at xs + D, both at height L, the two rays through a surface point cross the grating D·w/(L + w) apart, independently of x and xs. -/
theorem crossing_separation_at_equal_heights (x w L D xs : ℝ) (hx : 0 < x) (hw : 0 < w) (hL : 0 < L) (hD : 0 < D) (hxs : 0 < xs) :
    x + (xs + D - x) * w / (L + w) - (x + (xs - x) * w / (L + w)) = D * w / (L + w) := by
  ring

/-- For D ≠ Np, the gap w = Np·L/(D − Np) satisfies the bright-fringe condition D·w/(L + w) = Np. -/
theorem fringe_gap_at_finite_distance (L D Np : ℝ) (hL : 0 < L) (hD : 0 < D) (hNp : 0 < Np) (hne : L + Np * L / (D - Np) ≠ 0)
    (hne1 : D - Np ≠ 0) :
    D * (Np * L / (D - Np)) / (L + Np * L / (D - Np)) = Np := by
  grind

/-- Dividing the separation D·w/(L + w) by D/L, as for parallel rays, gives a reading that falls short of the true gap w by the fraction w/(L + w). -/
theorem relative_error_of_parallel_ray_reading (w L D : ℝ) (hw : 0 < w) (hL : 0 < L) (hD : 0 < D) :
    (w - D * w / (L + w) / (D / L)) / w = w / (L + w) := by
  field_simp
  ring

/-- With the source at height Ls and the camera at height Lc, the derivative of the crossing separation with respect to x, at fixed gap w, is w·(1/(Ls + w) − 1/(Lc + w)). -/
theorem separation_gradient_at_unequal_heights (x w Ls Lc xs xc : ℝ) (hx : 0 < x) (hw : 0 < w) (hLs : 0 < Ls) (hLc : 0 < Lc)
    (hxs : 0 < xs) (hxc : 0 < xc) :
    deriv (fun x ↦ (xc - x) * w / (Lc + w) - (xs - x) * w / (Ls + w)) x = w * (1 / (Ls + w) - 1 / (Lc + w)) := by
  have hder : HasDerivAt (fun x ↦ (xc - x) * w / (Lc + w) - (xs - x) * w / (Ls + w)) _ x :=
    ((((hasDerivAt_id' _).const_sub xc).mul_const w).div_const (Lc + w)).fun_sub ((((hasDerivAt_id' _).const_sub xs).mul_const w).div_const (Ls + w))
  rw [hder.deriv]
  ring

/-- Given the relative brightnesses 1/2 − eta/4 of a bright fringe and eta/4 of a dark fringe, the contrast, their difference over their sum, is 1 − eta. -/
theorem fringe_contrast_with_extended_source (eta : ℝ) (heta : 0 < eta) (hne : 1 / 2 - eta / 4 + eta / 4 ≠ 0) :
    (1 / 2 - eta / 4 - eta / 4) / (1 / 2 - eta / 4 + eta / 4) = 1 - eta := by
  ring

/-- On a bowl of height k·r²/2, the mean height of the four corners of a square of side bb, with sides along the axes, exceeds the height at the square's centre by k·bb²/4. This warpage does not depend on the position (x0, y0) of the square. -/
theorem warpage_of_square_on_uniformly_curved_board (k bb x0 y0 : ℝ) (hk : 0 < k) (hbb : 0 < bb) (hx0 : 0 < x0) (hy0 : 0 < y0) :
    k / 2 * (2 * (x0 + bb / 2) ^ 2 + 2 * (x0 - bb / 2) ^ 2 + 2 * (y0 + bb / 2) ^ 2 + 2 * (y0 - bb / 2) ^ 2) / 4 - k / 2 * (x0 ^ 2 + y0 ^ 2) = k * bb ^ 2 / 4 := by
  ring

end ShadowMoirRayCrossingsFringeContrast
